import Mathlib

/-!
# One-loop flow of the backward and forward scattering couplings in a one-dimensional metal

In a one-dimensional metal at zero temperature, with one spin-degenerate band and no umklapp scattering, the backward and forward scattering amplitudes g₁, g₂ define dimensionless couplings yᵢ = gᵢ/(πħv_F), where v_F is the Fermi velocity. They flow with l = ln(Λ₀/Λ) as the momentum cutoff drops from Λ₀ to Λ. The bare values a = y₁(0) and b = y₂(0) are positive (repulsive) here, and l > 0. The one-loop solution for a linear dispersion is taken as a premise: Yl = a/(1 + al) is y₁ at l, and Y2l = (Yl − a + 2b)/2 is y₂ at l. To first order in ε = (Λ₀/2k_F)², with k_F the Fermi wavenumber, a parabolic band adds ε·exp(−2l)·(y₁² + y₂² − y₁y₂) to d(y₁ − 2y₂)/dl and ε·exp(−2l)·y₂/y₁ to d(1/y₁)/dl. The theorems evaluate the coupling-dependent factors of these terms on the linear-dispersion solution.
-/

open Real

namespace OneLoopFlowOfTheBackward

/-- On the linear-dispersion solution, the combination Yl² + Y2l² − Yl·Y2l of the backward and forward couplings equals (3·Yl² + (a − 2b)²)/4. -/
theorem quadratic_coupling_combination_for_linear_dispersion (a b l Yl Y2l : ℝ) (ha : 0 < a) (hb : 0 < b) (hl : 0 < l) (eYl : Yl = a / (1 + a * l))
    (eY2l : Y2l = (Yl - a + 2 * b) / 2) :
    Yl ^ 2 + Y2l ^ 2 - Yl * Y2l = (3 * Yl ^ 2 + (a - 2 * b) ^ 2) / 4 := by
  subst eY2l eYl
  ring

/-- On the linear-dispersion solution with repulsive bare couplings, the ratio Y2l/Yl of the forward to the backward coupling equals its bare value b/a minus (a − 2b)·l/2. -/
theorem forward_to_backward_ratio_affine_in_flow_variable (a b l Yl Y2l : ℝ) (ha : 0 < a) (hb : 0 < b) (hl : 0 < l) (eYl : Yl = a / (1 + a * l))
    (eY2l : Y2l = (Yl - a + 2 * b) / 2) :
    Y2l / Yl = b / a - (a - 2 * b) * l / 2 := by
  subst eY2l eYl
  field_simp
  ring

end OneLoopFlowOfTheBackward
